import Mathlib

/-!
# Coverage relaxation and the etch burst after ion switch-on

An ion beam etches a uniform solid with n adsorption sites per area, each holding at most one etchant atom. The coverage θ obeys n·dθ/dt = a(1−θ) − bθ. Here a = sGₙ is the adsorption flux on a bare surface (sticking coefficient s, etchant atom flux Gₙ), b = vYGᵢ is the etchant consumption flux on a full one (full-coverage yield Y, ion flux Gᵢ), and v counts etchant atoms consumed per solid atom removed. All are positive constants. The etch flux (solid atoms removed per area and time) is R = (b/v)θ. The steady coverage is θₛₛ = a/(a+b), the relaxation time τ = n/(a+b), and x = b/a. From switch-on coverage θ₀, the total removal beyond steady etching, the excess, is (b/v)(θ₀−θₛₛ)τ. The symbol q denotes a coverage, and t the time since the beam was switched on or off.
-/

open Real

namespace CoverageRelaxationAndTheEtchBurst

/-- The reciprocal of the steady etch flux (b/v)θₛₛ is the sum of an ion term v/b and an adsorption term v/a. -/
theorem reciprocal_steady_etch_flux_is_sum (a b v : ℝ) (ha : 0 < a) (hb : 0 < b) (hv : 0 < v) :
    1 / (b / v * a / (a + b)) = v / b + v / a := by
  field_simp

/-- For q > 0, the coverage θ(t) = θₛₛ + (q−θₛₛ)·exp(−t/τ) satisfies n·dθ/dt = a(1−θ) − bθ at every time t > 0 after switch-on. -/
theorem exponential_relaxation_solves_coverage_balance (a b n t q : ℝ) (ha : 0 < a) (hb : 0 < b) (hn : 0 < n) (ht : 0 < t) (hq : 0 < q) :
    n * deriv (fun t ↦ a / (a + b) + (q - a / (a + b)) * exp ((-t) * (a + b) / n)) t = a * (1 - (a / (a + b) + (q - a / (a + b)) * exp ((-t) * (a + b) / n))) - b * (a / (a + b) + (q - a / (a + b)) * exp ((-t) * (a + b) / n)) := by
  have hder : HasDerivAt (fun t ↦ a / (a + b) + (q - a / (a + b)) * exp ((-t) * (a + b) / n)) _ t :=
    ((((hasDerivAt_id' _).fun_neg.mul_const (a + b)).div_const n).exp.const_mul (q - a / (a + b))).const_add (a / (a + b))
  rw [hder.deriv]
  field_simp
  ring

/-- At switch-on, t = 0, the coverage θₛₛ + (q−θₛₛ)·exp(−t/τ) equals q. -/
theorem relaxing_coverage_starts_at_initial_value (a b n q : ℝ) (ha : 0 < a) (hb : 0 < b) (hn : 0 < n) (hq : 0 < q) :
    a / (a + b) + (q - a / (a + b)) * exp ((-0) * (a + b) / n) = q := by
  norm_num

/-- The relaxation time τ equals the filling time n/a multiplied by the steady coverage θₛₛ. -/
theorem relaxation_time_eq_filling_time_mul_steady_coverage (a b n : ℝ) (ha : 0 < a) (hb : 0 < b) (hn : 0 < n) :
    n / (a + b) = n / a * (a / (a + b)) := by
  field_simp

/-- The relaxation time τ equals the emptying time n/b multiplied by the steady bare fraction 1−θₛₛ. -/
theorem relaxation_time_eq_emptying_time_mul_steady_bare_fraction (a b n : ℝ) (ha : 0 < a) (hb : 0 < b) (hn : 0 < n) :
    n / (a + b) = n / b * (1 - a / (a + b)) := by
  field_simp
  ring

/-- For a steady coverage q, the difference between 1/4 and the product q(1−q) of covered and bare fractions is the square (q−1/2)². -/
theorem quarter_minus_coverage_mul_bare_fraction_is_square (q : ℝ) (hq : 0 < q) :
    1 / 4 - q * (1 - q) = (q - 1 / 2) ^ 2 := by
  ring

/-- With q > 0 the coverage when the beam is switched off, θ(t) = 1 − (1−q)·exp(−ta/n) satisfies the balance without ions, n·dθ/dt = a(1−θ), at every later time t > 0. -/
theorem coverage_recovery_solves_balance_without_ions (a n t q : ℝ) (ha : 0 < a) (hn : 0 < n) (ht : 0 < t) (hq : 0 < q) :
    n * deriv (fun t ↦ 1 - (1 - q) * exp ((-t) * a / n)) t = a * (1 - (1 - (1 - q) * exp ((-t) * a / n))) := by
  have hder : HasDerivAt (fun t ↦ 1 - (1 - q) * exp ((-t) * a / n)) _ t :=
    ((((hasDerivAt_id' _).fun_neg.mul_const a).div_const n).exp.const_mul (1 - q)).const_sub 1
  rw [hder.deriv]
  field_simp
  ring

/-- For the coverage θ₀ = 1 − (1−θₛₛ)·exp(−ta/n) reached when steady etching is interrupted for a time t, the excess (b/v)(θ₀−θₛₛ)τ equals (n/v)·(x/(1+x))²·(1−exp(−ta/n)), with x = b/a. -/
theorem excess_after_beam_interruption (a b n t v : ℝ) (ha : 0 < a) (hb : 0 < b) (hn : 0 < n) (ht : 0 < t) (hv : 0 < v) :
    b / v * (1 - (1 - a / (a + b)) * exp ((-t) * a / n) - a / (a + b)) * n / (a + b) = n / v * (b / a / (1 + b / a)) ^ 2 * (1 - exp ((-t) * a / n)) := by
  field_simp
  ring

/-- The excess from a saturated surface in units of n/v, (x/(1+x))², has the derivative 2x/(1+x)³ with respect to the flux ratio x > 0. -/
theorem derivative_of_saturated_excess_in_flux_ratio (x : ℝ) (hx : 0 < x) :
    deriv (fun x ↦ (x / (1 + x)) ^ 2) x = 2 * x / (1 + x) ^ 3 := by
  have hder : HasDerivAt (fun x ↦ (x / (1 + x)) ^ 2) _ x :=
    ((hasDerivAt_id' _).fun_div ((hasDerivAt_id' _).const_add 1) (by positivity)).fun_pow 2
  rw [hder.deriv]
  grind

/-- For a saturated start, with initial etch flux R₀ = b/v and a different steady etch flux Rₛₛ = (b/v)θₛₛ, the combination τR₀²/(R₀−Rₛₛ) equals n/v, the site density divided by the number of etchant atoms consumed per solid atom. -/
theorem site_density_over_stoichiometry_from_transient (a b n v : ℝ) (ha : 0 < a) (hb : 0 < b) (hn : 0 < n) (hv : 0 < v)
    (hne : b / v - b / v * a / (a + b) ≠ 0) :
    n / (a + b) * (b / v) ^ 2 / (b / v - b / v * a / (a + b)) = n / v := by
  grind

/-- For a saturated start, with initial etch flux R₀ = b/v and a different steady etch flux Rₛₛ = (b/v)θₛₛ, the combination R₀Rₛₛ/(R₀−Rₛₛ) equals a/v, the bare-surface adsorption flux divided by the number of etchant atoms consumed per solid atom. -/
theorem adsorption_flux_over_stoichiometry_from_transient (a b v : ℝ) (ha : 0 < a) (hb : 0 < b) (hv : 0 < v)
    (hne : b / v - b / v * a / (a + b) ≠ 0) :
    b / v * (b / v * a / (a + b)) / (b / v - b / v * a / (a + b)) = a / v := by
  grind

end CoverageRelaxationAndTheEtchBurst
